import Mathlib

/-!
# Anharmonic vibrational levels for the Rydberg–Klein–Rees inversion

The Rydberg–Klein–Rees inversion recovers a diatomic potential from integrals containing 1/√(G(v)−G(v′)), where G(v) is the energy at vibrational quantum number v, treated as real. Near the equilibrium distance rₑ the potential is V = ωₑ²ξ²(1+a₁ξ+a₂ξ²+…)/(4Bₑ), with ξ = (r−rₑ)/rₑ, harmonic level spacing ωₑ and rotational constant Bₑ. Perturbation theory in the oscillator coordinate X = b+b† (b, b† are ladder operators) gives G = Y₀₀+ωₑx−χx², where x = v+1/2, χ = Bₑ(15a₁²/8−3a₂/2) and Y₀₀ = Bₑ(3a₂/8−7a₁²/32). These expressions and the matrix elements of X³ are taken as given.

In the theorem on Y₀₀, p is a₁, q is a₂ and t is Bₑ. In the theorem on the energy difference, p is ωₑ, q is χ, t is v+1/2, and u is defined by v′ = v−u². All theorem variables are assumed positive.
-/

open Real

namespace AnharmonicVibrationalLevelsForTheRydberg

/-- For v > 0, the four terms of the second-order perturbation sum for X³, from the states v−3, v−1, v+1 and v+3, add up to −30(v+1/2)² − 7/2. -/
theorem cubic_second_order_sum_closed_form (v : ℝ) (hv : 0 < v) :
    v * (v - 1) * (v - 2) / 3 + 9 * v ^ 3 - 9 * (v + 1) ^ 3 - (v + 1) * (v + 2) * (v + 3) / 3 = (-30) * (v + 1 / 2) ^ 2 - 7 / 2 := by
  ring

/-- For positive a₁, a₂ and Bₑ, the expressions for the constant term Y₀₀ and the anharmonicity constant χ satisfy Y₀₀ = (Bₑa₁² − χ)/4. -/
theorem y00_in_terms_of_anharmonicity_and_cubic_coefficient (p q t : ℝ) (hp : 0 < p) (hq : 0 < q) (ht : 0 < t) :
    t * (3 * q / 8 - 7 * p ^ 2 / 32) = (t * p ^ 2 - t * (15 * p ^ 2 / 8 - 3 * q / 2)) / 4 := by
  ring

/-- For the quadratic G, with ωₑ, χ, v+1/2 and u positive, the energy difference G(v) − G(v−u²) equals u²(ωₑ − 2χ(v+1/2) + χu²). -/
theorem quadratic_energy_difference_factors_u_squared (u p q t : ℝ) (hu : 0 < u) (hp : 0 < p) (hq : 0 < q) (ht : 0 < t) :
    p * t - q * t ^ 2 - (p * (t - u ^ 2) - q * (t - u ^ 2) ^ 2) = u ^ 2 * (p - 2 * q * t + q * u ^ 2) := by
  ring

end AnharmonicVibrationalLevelsForTheRydberg
